import Mathlib

/-!
# First-order errors in antiferromagnetic resonance

An easy-axis antiferromagnet with two equal sublattices is in a field b1 along its axis, below spin flop. Without damping or a demagnetizing field, its upper and lower resonance frequencies are f1 = g(bcs + b1) and f2 = g(bcs − b1). Here g = γ/(2π), with γ the gyromagnetic ratio, and bcs is the zero-field resonance frequency divided by g, so it is a field. The two measured frequencies have independent errors with the same standard error vf, and b1 is taken as error-free. Errors are propagated to first order: the variance of a derived quantity is vf² times the sum of its squared partial derivatives with respect to f1 and f2. The symbol rc2 is the square of the relative standard error of bcs.
-/

open Real

namespace FirstOrderErrorsInAntiferromagneticResonance

/-- For bcs = b1(f1 + f2)/(f1 − f2) with f1 ≠ f2, the first-order variance is bcs²·rc2, where rc2 = 4vf²(f1² + f2²)/(f1² − f2²)². -/
theorem variance_of_characteristic_field_from_resonances (f1 f2 b1 vf bcs rc2 : ℝ) (hf1 : 0 < f1) (hf2 : 0 < f2) (hb1 : 0 < b1) (hvf : 0 < vf)
    (hne : f1 - f2 ≠ 0) (hne1 : (f1 ^ 2 - f2 ^ 2) ^ 2 ≠ 0)
    (ebcs : bcs = b1 * (f1 + f2) / (f1 - f2))
    (erc2 : rc2 = 4 * vf ^ 2 * (f1 ^ 2 + f2 ^ 2) / (f1 ^ 2 - f2 ^ 2) ^ 2) :
    ((deriv (fun f1 ↦ b1 * (f1 + f2) / (f1 - f2)) f1) ^ 2 + (deriv (fun f2 ↦ b1 * (f1 + f2) / (f1 - f2)) f2) ^ 2) * vf ^ 2 = bcs ^ 2 * rc2 := by
  subst erc2 ebcs
  have hder1 : HasDerivAt (fun f1 ↦ b1 * (f1 + f2) / (f1 - f2)) _ f1 :=
    (((hasDerivAt_id' _).add_const f2).const_mul b1).fun_div ((hasDerivAt_id' _).sub_const f2) hne
  have hder2 : HasDerivAt (fun f2 ↦ b1 * (f1 + f2) / (f1 - f2)) _ f2 :=
    (((hasDerivAt_id' _).const_add f1).const_mul b1).fun_div ((hasDerivAt_id' _).const_sub f1) hne
  rw [hder1.deriv, hder2.deriv]
  grind

/-- For γ/(2π) = (f1 − f2)/(2b1), the first-order variance is vf²/(2b1²). -/
theorem variance_of_gyromagnetic_ratio_over_two_pi (f1 f2 b1 vf : ℝ) (hf1 : 0 < f1) (hf2 : 0 < f2) (hb1 : 0 < b1) (hvf : 0 < vf) :
    ((deriv (fun f1 ↦ (f1 - f2) / (2 * b1)) f1) ^ 2 + (deriv (fun f2 ↦ (f1 - f2) / (2 * b1)) f2) ^ 2) * vf ^ 2 = vf ^ 2 / (2 * b1 ^ 2) := by
  have hder1 : HasDerivAt (fun f1 ↦ (f1 - f2) / (2 * b1)) _ f1 :=
    ((hasDerivAt_id' _).sub_const f2).div_const (2 * b1)
  have hder2 : HasDerivAt (fun f2 ↦ (f1 - f2) / (2 * b1)) _ f2 :=
    ((hasDerivAt_id' _).const_sub f1).div_const (2 * b1)
  rw [hder1.deriv, hder2.deriv]
  ring

end FirstOrderErrorsInAntiferromagneticResonance
